import Mathlib

/-!
# Order, Sb incorporation and the band gap of a model GaInP alloy grown with an Sb surfactant

Model GaInP grows under antimony. Sb covers the fraction th = x/(1+x) of surface group-V sites; x is the reduced supply (exchange constant times Sb:P activity ratio). Alternate (111) planes have Ga fractions (1±S)/2, with order S = s0 under P-covered sites and zero under Sb. The gap is assumed to be er − bb·y − de·S²: er is the Sb-free random-alloy gap, de the reduction at full order, bb the reduction per unit incorporated Sb fraction y. The symbol s is the Sb:P ratio of burial rate coefficients, except in the scattering theorem, where s is S and fa, fb are the Ga, In scattering factors. With A = de·s0², ee = bb·s/A. Neglecting incorporation overestimates the gap shift by the fraction ee(1+x)²/((2+x)(1+s·x)) of the predicted rise; ph is a prescribed value of this fraction, and w = 1+x.
-/

open Real

namespace OrderSbIncorporationAndTheBand

/-- At Sb coverage x/(1+x), the mean order, s0 times the P-covered fraction of sites, equals s0/(1+x). -/
theorem mean_order_in_terms_of_supply (x s0 : ℝ) (hx : 0 < x) (hs0 : 0 < s0) :
    s0 * (1 - x / (1 + x)) = s0 / (1 + x) := by
  field_simp
  ring

/-- With incorporated Sb neglected, lowering the order from s0 to s0/(1+x) shifts the gap by de·s0²·[1 − 1/(1+x)²]. -/
theorem gap_shift_from_lost_order_alone (x s0 de er : ℝ) (hx : 0 < x) (hs0 : 0 < s0) (hde : 0 < de) (her : 0 < er) :
    er - de * (s0 / (1 + x)) ^ 2 - (er - de * s0 ^ 2) = de * s0 ^ 2 * (1 - 1 / (1 + x) ^ 2) := by
  field_simp
  ring

/-- The mean scattering factors of successive Ga-rich and In-rich planes differ by s·(fa − fb), where s is the order parameter. -/
theorem plane_scattering_difference_proportional_to_order (s fa fb : ℝ) (hs : 0 < s) (hfa : 0 < fa) (hfb : 0 < fb) :
    ((1 + s) * fa + (1 - s) * fb) / 2 - ((1 - s) * fa + (1 + s) * fb) / 2 = s * (fa - fb) := by
  ring

/-- If the order is squared before averaging over patches, giving the mean square (1 − th)·s0², the gap shift from lost order is de·s0²·th. -/
theorem patch_averaged_gap_shift_linear_in_coverage (s0 de th : ℝ) (hs0 : 0 < s0) (hde : 0 < de) (hth : 0 < th) :
    de * (s0 ^ 2 - (1 - th) * s0 ^ 2) = de * s0 ^ 2 * th := by
  ring

/-- In units of A, the shift 1 − (1 − th)² obtained by averaging the order before squaring, minus the shift th obtained by squaring first, equals th·(1 − th). -/
theorem coherent_minus_patch_averaged_shift (th : ℝ) (hth : 0 < th) :
    1 - (1 - th) ^ 2 - th = th * (1 - th) := by
  ring

/-- At coverage th = x/(1+x), the Sb share of the burial flux, s·th/(s·th + 1 − th), equals s·x/(1 + s·x). -/
theorem incorporated_sb_fraction_in_terms_of_supply (x s : ℝ) (hx : 0 < x) (hs : 0 < s) (hne : s * (x / (1 + x)) + 1 - x / (1 + x) ≠ 0) :
    s * (x / (1 + x)) / (s * (x / (1 + x)) + 1 - x / (1 + x)) = s * x / (1 + s * x) := by
  grind

/-- The gap of a layer with order s0/(1+x) and Sb fraction s·x/(1 + s·x), minus the gap of the Sb-free layer, equals A·[1 − 1/(1+x)² − ee·x/(1 + s·x)], with A = de·s0² and ee = bb·s/A. -/
theorem gap_shift_with_sb_incorporation (x s s0 de bb er : ℝ) (hx : 0 < x) (hs : 0 < s) (hs0 : 0 < s0) (hde : 0 < de)
    (hbb : 0 < bb) (her : 0 < er) :
    er - bb * s * x / (1 + s * x) - de * (s0 / (1 + x)) ^ 2 - (er - de * s0 ^ 2) = de * s0 ^ 2 * (1 - 1 / (1 + x) ^ 2 - bb * s / (de * s0 ^ 2) * x / (1 + s * x)) := by
  field_simp
  ring

/-- The factor G = (1 + s·x)²/(1+x)³, which enters the ratio of the gap's slope from lost order to its slope from incorporated Sb, has logarithmic derivative d(ln G)/dx = (2s − 3 − s·x)/((1+x)(1 + s·x)) for positive x and s. -/
theorem log_derivative_of_gap_slope_factor (x s : ℝ) (hx : 0 < x) (hs : 0 < s) :
    deriv (fun x ↦ log ((1 + s * x) ^ 2 / (1 + x) ^ 3)) x = (2 * s - 3 - s * x) / ((1 + x) * (1 + s * x)) := by
  have hder : HasDerivAt (fun x ↦ log ((1 + s * x) ^ 2 / (1 + x) ^ 3)) _ x :=
    (((((hasDerivAt_id' _).const_mul s).const_add 1).fun_pow 2).fun_div (((hasDerivAt_id' _).const_add 1).fun_pow 3) (by positivity)).log (by positivity)
  rw [hder.deriv]
  field_simp
  ring

/-- The expression ee·(1+x)²/ph − (2+x)(1 + s·x), which vanishes when the fractional error from neglecting incorporated Sb equals ph, becomes the quadratic (ee/ph − s)·w² − w − (1 − s) on setting x = w − 1. -/
theorem error_tolerance_condition_as_quadratic (s ee ph w : ℝ) (hs : 0 < s) (hee : 0 < ee) (hph : 0 < ph) (hw : 0 < w) :
    ee * (1 + (w - 1)) ^ 2 / ph - (2 + (w - 1)) * (1 + s * (w - 1)) = (ee / ph - s) * w ^ 2 - w - (1 - s) := by
  ring

end OrderSbIncorporationAndTheBand
